import Mathlib

/-!
# Moving boundary between two salts with a common anion

Two fully dissociated univalent salts with a common anion meet in a uniform tube. Constant current drives the leading cation ahead of the following one. The solution is neutral, the solvent rests, and diffusion is neglected.

ml, mf and ma are the constant mobilities (drift speed per unit field) of leading cation, following cation and anion. tl and tf are the cations' transport numbers, each in its pure salt solution; cl and cf are their concentrations in a mixed zone. om is the regulating function, the sum of concentration over mobility for all ions, uniform here. th is the leading salt's share of om; th1 and th2 are two values of it. kap is the conductivity divided by the Faraday constant.

r = ml/mf, and v is the sharp boundary's speed. The leading cation's flux density is ma·tl·om·v·g, with g = r·th/(1 + (r − 1)·th). x is the distance ahead of the boundary's starting point, t the time since the start.
-/

open Real

namespace MovingBoundaryBetweenTwoSaltsWith

/-- In the pure leading salt solution, the regulating function per unit salt concentration, 1/ml + 1/ma, equals 1/(ma·tl). -/
theorem regulating_function_per_concentration_of_leading_salt (ml ma tl : ℝ) (hml : 0 < ml) (hma : 0 < ma) (etl : tl = ml / (ml + ma)) :
    1 / ml + 1 / ma = 1 / (ma * tl) := by
  subst etl
  field_simp
  ring

/-- With cl = ma·tl·om·th and cf = ma·tf·om·(1 − th), the concentrations divided by the mobilities, summed over both cations and the anion, give om. -/
theorem regulating_function_of_mixed_zone (ml mf ma om th tf cf tl cl : ℝ) (hml : 0 < ml) (hmf : 0 < mf) (hma : 0 < ma)
    (hom : 0 < om) (hth : 0 < th) (etf : tf = mf / (mf + ma))
    (ecf : cf = ma * tf * om * (1 - th)) (etl : tl = ml / (ml + ma))
    (ecl : cl = ma * tl * om * th) :
    cl / ml + cf / mf + (cl + cf) / ma = om := by
  subst ecl etl ecf etf
  field_simp
  ring

/-- The conductivity of the mixed zone, divided by the Faraday constant, is ma·om·(ml·th + mf·(1 − th)). -/
theorem conductivity_of_mixed_zone (ml mf ma om th tf cf tl cl kap : ℝ) (hml : 0 < ml) (hmf : 0 < mf) (hma : 0 < ma)
    (hom : 0 < om) (hth : 0 < th) (etf : tf = mf / (mf + ma))
    (ecf : cf = ma * tf * om * (1 - th)) (etl : tl = ml / (ml + ma))
    (ecl : cl = ma * tl * om * th) (ekap : kap = ml * cl + mf * cf + ma * (cl + cf)) :
    kap = ma * om * (ml * th + mf * (1 - th)) := by
  subst ekap ecl etl ecf etf
  field_simp
  ring

/-- The derivative of the scaled flux g with respect to th is r/(1 + (r − 1)·th)². -/
theorem derivative_of_scaled_flux_by_composition (r th : ℝ) (hr : 0 < r) (hth : 0 < th) (hne : 1 + (r - 1) * th ≠ 0)
    (hne1 : (1 + (r - 1) * th) ^ 2 ≠ 0) :
    deriv (fun th ↦ r * th / (1 + (r - 1) * th)) th = r / (1 + (r - 1) * th) ^ 2 := by
  have hder : HasDerivAt (fun th ↦ r * th / (1 + (r - 1) * th)) _ th :=
    ((hasDerivAt_id' _).const_mul r).fun_div (((hasDerivAt_id' _).const_mul (r - 1)).const_add 1) hne
  rw [hder.deriv]
  ring

/-- The scaled flux g at th2 minus that at th1 equals (th2 − th1)·r/((1 + (r − 1)·th1)·(1 + (r − 1)·th2)). -/
theorem scaled_flux_difference_between_two_compositions (r th1 th2 : ℝ) (hr : 0 < r) (hth1 : 0 < th1) (hth2 : 0 < th2)
    (hne : 1 + (r - 1) * th2 ≠ 0) (hne1 : 1 + (r - 1) * th1 ≠ 0)
    (hne2 : (1 + (r - 1) * th1) * (1 + (r - 1) * th2) ≠ 0) :
    r * th2 / (1 + (r - 1) * th2) - r * th1 / (1 + (r - 1) * th1) = (th2 - th1) * r / ((1 + (r - 1) * th1) * (1 + (r - 1) * th2)) := by
  grind

/-- The composition profile th = (1 − √(r·v·t/x))/(1 − r) satisfies the conservation law of the leading cation, ∂th/∂t = −v·∂g/∂x. -/
theorem spreading_profile_satisfies_conservation_law (x t v r : ℝ) (hx : 0 < x) (ht : 0 < t) (hv : 0 < v) (hr : 0 < r) (hne : 1 - r ≠ 0)
    (hne1 : 1 + (r - 1) * ((1 - √(r * v * t / x)) / (1 - r)) ≠ 0) :
    deriv (fun t ↦ (1 - √(r * v * t / x)) / (1 - r)) t = (-v) * deriv (fun x ↦ r * ((1 - √(r * v * t / x)) / (1 - r)) / (1 + (r - 1) * ((1 - √(r * v * t / x)) / (1 - r)))) x := by
  have hder1 : HasDerivAt (fun t ↦ (1 - √(r * v * t / x)) / (1 - r)) _ t :=
    (((((hasDerivAt_id' _).const_mul (r * v)).div_const x).sqrt (by positivity)).const_sub 1).div_const (1 - r)
  have hder2 : HasDerivAt (fun x ↦ r * ((1 - √(r * v * t / x)) / (1 - r)) / (1 + (r - 1) * ((1 - √(r * v * t / x)) / (1 - r)))) _ x :=
    ((((((hasDerivAt_const _ (r * v * t)).fun_div (hasDerivAt_id' _) (by positivity)).sqrt (by positivity)).const_sub 1).div_const (1 - r)).const_mul r).fun_div (((((((hasDerivAt_const _ (r * v * t)).fun_div (hasDerivAt_id' _) (by positivity)).sqrt (by positivity)).const_sub 1).div_const (1 - r)).const_mul (r - 1)).const_add 1) hne1
  rw [hder1.deriv, hder2.deriv]
  grind

end MovingBoundaryBetweenTwoSaltsWith
